import Mathlib

/-!
# Chlorine coverage and silicon removal under pulsed bias

Silicon surface sites at a trench bottom are filled with chlorine and emptied by ions under a pulsed bias. An empty site is filled at rate a at all times; a filled site is emptied at rate b only while the bias is on. Each emptying removes silicon, and there is no other chlorine loss or etching. The bias has period T and is on for the fraction d of it, 0 < d < 1.

The time since the bias came on is t, and thOn is the fraction of sites filled at that time in the repeating state. Further, kk = a + b, Eon = exp(−kk·d·T), Goff = exp(−a(1 − d)T), and u0 is the coverage at t = 0 minus a/kk.

The mean removal rate per site is d·a·b/(a + d·b) in the short-period limit and d·a·b/(a + b) in the long-period limit.
-/

open Real

namespace ChlorineCoverageAndSiliconRemovalUnder

/-- The on-phase coverage a/kk + u0·exp(−kk·t) satisfies the rate equation for bias on: its time derivative is the filling rate a(1 − thOn) minus the emptying rate b·thOn. -/
theorem on_phase_coverage_satisfies_rate_equation (a b T t d kk Eon Goff u0 thOn : ℝ) (ha : 0 < a) (hb : 0 < b) (hT : 0 < T) (ht : 0 < t)
    (hd : 0 < d) (hne : 1 - Goff * Eon ≠ 0)
    (hne1 : 1 - exp ((-a) * (1 - d) * T) * exp ((-(a + b)) * d * T) ≠ 0) (ekk : kk = a + b)
    (eEon : Eon = exp ((-kk) * d * T)) (eGoff : Goff = exp ((-a) * (1 - d) * T))
    (eu0 : u0 = b / kk * (1 - Goff) / (1 - Goff * Eon))
    (ethOn : thOn = a / kk + u0 * exp ((-kk) * t)) :
    deriv (fun t ↦ a / (a + b) + b / (a + b) * (1 - exp ((-a) * (1 - d) * T)) / (1 - exp ((-a) * (1 - d) * T) * exp ((-(a + b)) * d * T)) * exp ((-(a + b)) * t)) t = a * (1 - thOn) - b * thOn := by
  subst ethOn eu0 eGoff eEon ekk
  have hder : HasDerivAt (fun t ↦ a / (a + b) + b / (a + b) * (1 - exp ((-a) * (1 - d) * T)) / (1 - exp ((-a) * (1 - d) * T) * exp ((-(a + b)) * d * T)) * exp ((-(a + b)) * t)) _ t :=
    (((hasDerivAt_id' _).const_mul (-(a + b))).exp.const_mul (b / (a + b) * (1 - exp ((-a) * (1 - d) * T)) / (1 - exp ((-a) * (1 - d) * T) * exp ((-(a + b)) * d * T)))).const_add (a / (a + b))
  rw [hder.deriv]
  field_simp
  ring

/-- Relative to the short-period removal rate, the long-period removal rate is lower by the fraction (1 − d)b/(a + b). -/
theorem relative_shortfall_of_long_period_rate (a b d : ℝ) (ha : 0 < a) (hb : 0 < b) (hd : 0 < d) :
    1 - d * a * b / (a + b) / (d * a * b / (a + d * b)) = (1 - d) * b / (a + b) := by
  field_simp
  ring

/-- The ratio of the short-period to the long-period removal rate is (a + b)/(a + d·b). Subtracting it from 1/d gives a(1 − d)/(d(a + d·b)). -/
theorem inverse_duty_fraction_minus_rate_ratio (a b d : ℝ) (ha : 0 < a) (hb : 0 < b) (hd : 0 < d) :
    1 / d - (a + b) / (a + d * b) = a * (1 - d) / (d * (a + d * b)) := by
  field_simp
  ring

end ChlorineCoverageAndSiliconRemovalUnder
